import Mathlib

/-!
# Oxidant concentration at the bottom corner of a silicon trench

Oxidant diffuses steadily, with diffusivity D, through the oxide lining a right-angled silicon trench corner and reacts at the silicon with coefficient k. Its concentration C obeys Laplace's equation and the interface condition C = l ∂C/∂n, where l = D/k is a length and n is the normal pointing into the oxide.

The coordinate x runs from the corner along the floor (y = 0), and y runs up the sidewall (x = 0). Near the corner C = A(x + l)(y + l); the theorems omit the constant amplitude A. The flux into the silicon is D ∂C/∂n.

In the last theorem, y instead denotes height above a displaced wall where C = 0, so the true floor lies at y = l. There the profile is bb·y + gg·y³, with bb and gg the linear and cubic coefficients at fixed x.
-/

open Real

namespace OxidantConcentrationAtTheBottomCorner

/-- On the floor y = 0, for x > 0 and l > 0, the profile C = (x + l)(y + l) satisfies the interface condition C − l ∂C/∂y = 0. -/
theorem corner_profile_satisfies_floor_condition (x l : ℝ) (hx : 0 < x) (hl : 0 < l) :
    (x + l) * (0 + l) - l * deriv (fun y ↦ (x + l) * (y + l)) 0 = 0 := by
  have hder : HasDerivAt (fun y ↦ (x + l) * (y + l)) _ 0 :=
    ((hasDerivAt_id' _).add_const l).const_mul (x + l)
  rw [hder.deriv]
  ring

/-- On the sidewall x = 0, for y > 0 and l > 0, the profile C = (x + l)(y + l) satisfies the interface condition C − l ∂C/∂x = 0. -/
theorem corner_profile_satisfies_sidewall_condition (y l : ℝ) (hy : 0 < y) (hl : 0 < l) :
    (0 + l) * (y + l) - l * deriv (fun x ↦ (x + l) * (y + l)) 0 = 0 := by
  have hder : HasDerivAt (fun x ↦ (x + l) * (y + l)) _ 0 :=
    ((hasDerivAt_id' _).add_const l).mul_const (y + l)
  rw [hder.deriv]
  ring

/-- On the floor, at distance x > 0 from the corner and for l > 0, the normal derivative ∂C/∂y of the profile C = (x + l)(y + l) equals x + l. -/
theorem corner_profile_normal_gradient_on_floor (x l : ℝ) (hx : 0 < x) (hl : 0 < l) :
    deriv (fun y ↦ (x + l) * (y + l)) 0 = x + l := by
  have hder : HasDerivAt (fun y ↦ (x + l) * (y + l)) _ 0 :=
    ((hasDerivAt_id' _).add_const l).const_mul (x + l)
  rw [hder.deriv]
  ring

/-- For the profile C = bb·y + gg·y³ with positive bb and gg, the residual C − l ∂C/∂y of the interface condition at the true floor y = l > 0 equals −2·gg·l³. -/
theorem displaced_wall_residual_is_cubic (l bb gg : ℝ) (hl : 0 < l) (hbb : 0 < bb) (hgg : 0 < gg) :
    bb * l + gg * l ^ 3 - l * deriv (fun y ↦ bb * y + gg * y ^ 3) l = (-2) * gg * l ^ 3 := by
  have hder : HasDerivAt (fun y ↦ bb * y + gg * y ^ 3) _ l :=
    ((hasDerivAt_id' _).const_mul bb).fun_add (((hasDerivAt_id' _).fun_pow 3).const_mul gg)
  rw [hder.deriv]
  ring

end OxidantConcentrationAtTheBottomCorner
